import Mathlib

/-!
# Residual aluminium in a copper-aluminium line after oxide formation

During an anneal, aluminium leaves a copper-aluminium line and forms an oxide outside it; no copper leaves. Per atom of the as-deposited metal, u is the number of aluminium atoms removed and b the number of aluminium atoms left in the metal. Derivatives are taken with respect to u at fixed b. Copper from a reservoir may replace a share f of the removed atoms; without it, the aluminium fraction of the remaining metal is b/(1 − u).

For the resistance there is no replacement, and the line keeps its length and its number of atoms per volume, so its cross-section shrinks by the factor 1 − u. The resistivity is p without dissolved aluminium, taken as constant, plus a times the aluminium fraction.
-/

open Real

namespace ResidualAluminiumInACopperAluminium

/-- Without copper replacement, the derivative of the aluminium fraction with respect to u at u = 0 is b. -/
theorem deriv_aluminium_fraction_at_zero_removal (b : ℝ) (hb : 0 < b) :
    deriv (fun u ↦ b / (1 - u)) 0 = b := by
  have hder : HasDerivAt (fun u ↦ b / (1 - u)) _ 0 :=
    (hasDerivAt_const _ b).fun_div ((hasDerivAt_id' _).const_sub 1) (by positivity)
  rw [hder.deriv]
  ring

/-- Without copper replacement, the aluminium fraction minus its first-order approximation b + ub equals u²b/(1 − u). -/
theorem aluminium_fraction_first_order_remainder (u b : ℝ) (hu : 0 < u) (hb : 0 < b) (hne : 1 - u ≠ 0) :
    b / (1 - u) - b - u * b = u ^ 2 * b / (1 - u) := by
  field_simp
  ring

/-- When copper replaces a share f of the removed atoms, the derivative of the aluminium fraction with respect to u at u = 0 is (1 − f)b. -/
theorem deriv_aluminium_fraction_with_copper_replacement (b f : ℝ) (hb : 0 < b) (hf : 0 < f) (hne : 1 - (1 - f) * 0 ≠ 0) :
    deriv (fun u ↦ b / (1 - (1 - f) * u)) 0 = (1 - f) * b := by
  have hder : HasDerivAt (fun u ↦ b / (1 - (1 - f) * u)) _ 0 :=
    (hasDerivAt_const _ b).fun_div (((hasDerivAt_id' _).const_mul (1 - f)).const_sub 1) (by positivity)
  rw [hder.deriv]
  ring

/-- The resistance per length times the as-deposited cross-sectional area has the derivative p + 2ab with respect to u at u = 0. -/
theorem deriv_scaled_line_resistance_at_zero_removal (b a p : ℝ) (hb : 0 < b) (ha : 0 < a) (hp : 0 < p) :
    deriv (fun u ↦ (p + a * b / (1 - u)) / (1 - u)) 0 = p + 2 * a * b := by
  have hder : HasDerivAt (fun u ↦ (p + a * b / (1 - u)) / (1 - u)) _ 0 :=
    (((hasDerivAt_const _ (a * b)).fun_div ((hasDerivAt_id' _).const_sub 1) (by positivity)).const_add p).fun_div ((hasDerivAt_id' _).const_sub 1) (by positivity)
  rw [hder.deriv]
  ring

end ResidualAluminiumInACopperAluminium
